import Mathlib

/-!
# Integrated rate laws for a gas reaction at constant pressure

A gaseous reactant A is consumed by one irreversible reaction in a closed, well-mixed vessel. The mixture is an ideal gas at constant temperature and pressure, so its volume is proportional to the total amount of gas. The consumption of A per unit volume and time is a rate constant times a power (the order: 0, 1 or 2) of the concentration of A.

X is the conversion, the fraction of the initial amount of A that has been consumed. y is the initial mole fraction of A, n0 the initial total amount of gas, dn the sum of all stoichiometric coefficients (reactants negative), and nu the absolute value of A's coefficient. ep = y·dn/nu is the expansion factor, taken as positive. a is the initial concentration of A, sd its current concentration divided by a, k the first-order rate constant, and t the time.
-/

open Real

namespace IntegratedRateLawsForAGas

/-- The total amount of gas at conversion X, divided by its initial value, is 1 + (y·dn/nu)·X. -/
theorem total_amount_ratio_eq_one_add_expansion_factor_mul_conversion (X y n0 dn nu : ℝ) (hX : 0 < X) (hy : 0 < y) (hn0 : 0 < n0) (hdn : 0 < dn) (hnu : 0 < nu) :
    (n0 + dn * (y * n0 * X / nu)) / n0 = 1 + y * dn / nu * X := by
  field_simp

/-- The conversion function of the zero-order law, ln(1 + ep·X)/ep, has the derivative 1/(1 + ep·X) with respect to X. -/
theorem deriv_zero_order_law_wrt_conversion (X ep : ℝ) (hX : 0 < X) (hep : 0 < ep) :
    deriv (fun X ↦ log (1 + ep * X) / ep) X = 1 / (1 + ep * X) := by
  have hder : HasDerivAt (fun X ↦ log (1 + ep * X) / ep) _ X :=
    ((((hasDerivAt_id' _).const_mul ep).const_add 1).log (by positivity)).div_const ep
  rw [hder.deriv]
  field_simp

/-- The conversion function of the second-order law, (1 + ep)·X/(1 − X) + ep·ln(1 − X), has the derivative (1 + ep·X)/(1 − X)² with respect to X. -/
theorem deriv_second_order_law_wrt_conversion (X ep : ℝ) (hX : 0 < X) (hep : 0 < ep) (hne : 1 - X ≠ 0) (hne1 : (1 - X) ^ 2 ≠ 0) :
    deriv (fun X ↦ (1 + ep) * X / (1 - X) + ep * log (1 - X)) X = (1 + ep * X) / (1 - X) ^ 2 := by
  have hder : HasDerivAt (fun X ↦ (1 + ep) * X / (1 - X) + ep * log (1 - X)) _ X :=
    (((hasDerivAt_id' _).const_mul (1 + ep)).fun_div ((hasDerivAt_id' _).const_sub 1) hne).fun_add ((((hasDerivAt_id' _).const_sub 1).log hne).const_mul ep)
  rw [hder.deriv]
  field_simp
  ring

/-- With the conversion written as (1 − sd)/(1 + ep·sd), the volume ratio 1 + ep·X equals (1 + ep)/(1 + ep·sd). -/
theorem volume_ratio_in_terms_of_relative_concentration (ep sd : ℝ) (hep : 0 < ep) (hsd : 0 < sd) :
    1 + ep * (1 - sd) / (1 + ep * sd) = (1 + ep) / (1 + ep * sd) := by
  field_simp
  ring

/-- The concentration of A, a·(1 − X)/(1 + ep·X), has the derivative −a·(1 + ep)/(1 + ep·X)² with respect to the conversion. -/
theorem deriv_concentration_wrt_conversion (X ep a : ℝ) (hX : 0 < X) (hep : 0 < ep) (ha : 0 < a) :
    deriv (fun X ↦ a * (1 - X) / (1 + ep * X)) X = (-a) * (1 + ep) / (1 + ep * X) ^ 2 := by
  have hder : HasDerivAt (fun X ↦ a * (1 - X) / (1 + ep * X)) _ X :=
    (((hasDerivAt_id' _).const_sub 1).const_mul a).fun_div (((hasDerivAt_id' _).const_mul ep).const_add 1) (by positivity)
  rw [hder.deriv]
  ring

/-- For a first-order reaction, the relative concentration s(t) = e^(−k·t)/(1 + ep·(1 − e^(−k·t))) satisfies −ds/dt = k·s·(1 + ep·s). -/
theorem first_order_relative_concentration_satisfies_rate_equation (ep k t : ℝ) (hep : 0 < ep) (hk : 0 < k) (ht : 0 < t)
    (hne : 1 + ep * (1 - exp ((-k) * t)) ≠ 0) :
    -deriv (fun t ↦ exp ((-k) * t) / (1 + ep * (1 - exp ((-k) * t)))) t = k * exp ((-k) * t) / (1 + ep * (1 - exp ((-k) * t))) * (1 + ep * exp ((-k) * t) / (1 + ep * (1 - exp ((-k) * t)))) := by
  have hder : HasDerivAt (fun t ↦ exp ((-k) * t) / (1 + ep * (1 - exp ((-k) * t)))) _ t :=
    ((hasDerivAt_id' _).const_mul (-k)).exp.fun_div (((((hasDerivAt_id' _).const_mul (-k)).exp.const_sub 1).const_mul ep).const_add 1) hne
  rw [hder.deriv]
  grind

/-- The second-order integrand in the relative concentration, 1/(sd²·(1 + ep·sd)), splits into the partial fractions 1/sd² − ep/sd + ep²/(1 + ep·sd). -/
theorem second_order_integrand_partial_fractions (ep sd : ℝ) (hep : 0 < ep) (hsd : 0 < sd) :
    1 / (sd ^ 2 * (1 + ep * sd)) = 1 / sd ^ 2 - ep / sd + ep ^ 2 / (1 + ep * sd) := by
  field_simp
  ring

end IntegratedRateLawsForAGas
